import Mathlib

/-!
# Cubic Margules Model of a Binary Solution

A homogeneous binary solution of components 1 and 2 is held at fixed temperature T and pressure. x is the mole fraction of component 2, and 1 − x that of component 1. L1 and L2 are the natural logarithms of the activity coefficients of components 1 and 2, each referred to the pure component in the structure of the solution. The model takes L1 = a2·x² + a3·x³, with constant dimensionless coefficients a2 and a3. The partner expression L2 = (a2 + 3·a3/2)(1 − x)² − a3·(1 − x)³, which follows from the Gibbs–Duhem equation and L2 = 0 at x = 1, is taken as a premise. p1 = a2 + a3 and p2 = a2 + a3/2 are the values of L1 and L2 at infinite dilution of the respective component. g is the excess Gibbs energy per mole divided by RT, where R is the gas constant.
-/

open Real

namespace CubicMargulesModelOfABinary

/-- At x = 0, the cubic expression for the logarithm of the activity coefficient of component 2 equals a2 + a3/2. -/
theorem log_activity_coeff_two_at_infinite_dilution (a2 a3 p2 : ℝ) (ep2 : p2 = a2 + a3 / 2) :
    (a2 + 3 * a3 / 2) * (1 - 0) ^ 2 - a3 * (1 - 0) ^ 3 = p2 := by
  subst ep2
  ring

/-- The logarithm of the activity coefficient of component 2 is written in terms of the two infinite-dilution values p1 and p2 and powers of the mole fraction of component 1. -/
theorem log_activity_coeff_two_from_dilution_limits (x a2 a3 L2 p1 p2 : ℝ) (hx : 0 < x)
    (eL2 : L2 = (a2 + 3 * a3 / 2) * (1 - x) ^ 2 - a3 * (1 - x) ^ 3) (ep1 : p1 = a2 + a3)
    (ep2 : p2 = a2 + a3 / 2) :
    L2 = (2 * p1 - p2) * (1 - x) ^ 2 + 2 * (p2 - p1) * (1 - x) ^ 3 := by
  subst ep2 ep1 eL2
  ring

/-- The logarithm of the activity coefficient of component 1 is written in terms of the two infinite-dilution values p1 and p2 and powers of the mole fraction of component 2. -/
theorem log_activity_coeff_one_from_dilution_limits (x a2 a3 L1 p1 p2 : ℝ) (hx : 0 < x) (eL1 : L1 = a2 * x ^ 2 + a3 * x ^ 3)
    (ep1 : p1 = a2 + a3) (ep2 : p2 = a2 + a3 / 2) :
    L1 = (2 * p2 - p1) * x ^ 2 + 2 * (p1 - p2) * x ^ 3 := by
  subst ep2 ep1 eL1
  ring

/-- The excess Gibbs energy per mole, divided by RT, is the product of the two mole fractions times the linear factor a2 + a3(1 + x)/2. -/
theorem excess_gibbs_energy_of_cubic_margules_pair (x a2 a3 L1 L2 g : ℝ) (hx : 0 < x) (eL1 : L1 = a2 * x ^ 2 + a3 * x ^ 3)
    (eL2 : L2 = (a2 + 3 * a3 / 2) * (1 - x) ^ 2 - a3 * (1 - x) ^ 3)
    (eg : g = (1 - x) * L1 + x * L2) :
    g = x * (1 - x) * (a2 + a3 * (1 + x) / 2) := by
  subst eg eL2 eL1
  ring

end CubicMargulesModelOfABinary
